import Mathlib

/-!
# Avalanche voltage and carrier multiplication in an impact-ionisation transistor

An impact-ionisation transistor is a reverse-biased p-i-n diode whose ungated undoped region has length Ls. The potential drop w across this region (applied plus built-in) gives a uniform field F = w/Ls. Drifting electrons and holes each create a·exp(−b/F) pairs per unit length, with positive constants a (an inverse length) and b (a field). Diffusion, recombination and tunnelling are neglected. With K = a·Ls·exp(−b·Ls/w), the multiplication factor for K < 1 is Mw = 1/(1 − K). For a·Ls > 1, breakdown (K = 1) occurs at the drop Vs = b·Ls/log(a·Ls), the avalanche voltage; log is the natural logarithm.

In the last theorem, electrons and holes have unequal uniform ionisation rates per unit length, an and ap. Holes drift towards increasing position x, only electrons are injected, and Jp is the hole current density divided by the constant total current density.
-/

open Real

namespace AvalancheVoltageAndCarrierMultiplicationIn

/-- The derivative of the avalanche voltage b·Ls/log(a·Ls) with respect to the ungated length Ls is b·(log(a·Ls) − 1)/(log(a·Ls))². -/
theorem avalanche_voltage_deriv_length (Ls a b : ℝ) (hLs : 0 < Ls) (ha : 0 < a) (hb : 0 < b) (hne : log (a * Ls) ≠ 0)
    (hne1 : (log (a * Ls)) ^ 2 ≠ 0) :
    deriv (fun Ls ↦ b * Ls / log (a * Ls)) Ls = b * (log (a * Ls) - 1) / (log (a * Ls)) ^ 2 := by
  have hder : HasDerivAt (fun Ls ↦ b * Ls / log (a * Ls)) _ Ls :=
    ((hasDerivAt_id' _).const_mul b).fun_div (((hasDerivAt_id' _).const_mul a).log (by positivity)) hne
  rw [hder.deriv]
  field_simp

/-- The logarithmic sensitivity (a/Vs)·∂Vs/∂a of the avalanche voltage to the prefactor a of the ionisation rate is −1/log(a·Ls). -/
theorem avalanche_voltage_log_sensitivity_to_prefactor (Ls a b Vs : ℝ) (hLs : 0 < Ls) (ha : 0 < a) (hb : 0 < b) (hne : log (a * Ls) ≠ 0)
    (hne1 : Vs ≠ 0) (eVs : Vs = b * Ls / log (a * Ls)) :
    a * deriv (fun a ↦ b * Ls / log (a * Ls)) a / Vs = (-1) / log (a * Ls) := by
  subst eVs
  have hder : HasDerivAt (fun a ↦ b * Ls / log (a * Ls)) _ a :=
    (hasDerivAt_const _ (b * Ls)).fun_div (((hasDerivAt_id' _).mul_const Ls).log (by positivity)) hne
  rw [hder.deriv]
  field_simp
  ring

/-- The logarithmic sensitivity (Ls/Vs)·∂Vs/∂Ls of the avalanche voltage to the ungated length is 1 − 1/log(a·Ls). -/
theorem avalanche_voltage_log_sensitivity_to_length (Ls a b Vs : ℝ) (hLs : 0 < Ls) (ha : 0 < a) (hb : 0 < b) (hne : log (a * Ls) ≠ 0)
    (hne1 : Vs ≠ 0) (eVs : Vs = b * Ls / log (a * Ls)) :
    Ls * deriv (fun Ls ↦ b * Ls / log (a * Ls)) Ls / Vs = 1 - 1 / log (a * Ls) := by
  subst eVs
  have hder : HasDerivAt (fun Ls ↦ b * Ls / log (a * Ls)) _ Ls :=
    ((hasDerivAt_id' _).const_mul b).fun_div (((hasDerivAt_id' _).const_mul a).log (by positivity)) hne
  rw [hder.deriv]
  grind

/-- Away from its pole, the multiplication factor has the logarithmic derivative (1/Mw)·dMw/dw = (Mw − 1)·b·Ls/w² with respect to the potential drop w. -/
theorem multiplication_factor_log_deriv_potential_drop (Ls a b w Mw : ℝ) (hLs : 0 < Ls) (ha : 0 < a) (hb : 0 < b) (hw : 0 < w)
    (hne : 1 - a * Ls * exp ((-b) * Ls / w) ≠ 0) (hne1 : Mw ≠ 0)
    (eMw : Mw = 1 / (1 - a * Ls * exp ((-b) * Ls / w))) :
    deriv (fun w ↦ 1 / (1 - a * Ls * exp ((-b) * Ls / w))) w / Mw = (Mw - 1) * b * Ls / w ^ 2 := by
  subst eMw
  have hder : HasDerivAt (fun w ↦ 1 / (1 - a * Ls * exp ((-b) * Ls / w))) _ w :=
    (hasDerivAt_const _ 1).fun_div ((((hasDerivAt_const _ ((-b) * Ls)).fun_div (hasDerivAt_id' _) (by positivity)).exp.const_mul (a * Ls)).const_sub 1) hne
  rw [hder.deriv]
  grind

/-- For unequal electron and hole ionisation rates, the hole fraction of the current Jp = an·(exp((ap − an)·x) − 1)/(ap − an) satisfies dJp/dx = an·(1 − Jp) + ap·Jp for x > 0, where 1 − Jp is the electron fraction. -/
theorem hole_current_fraction_solves_ionisation_equation (x an ap Jp : ℝ) (hx : 0 < x) (han : 0 < an) (hap : 0 < ap) (hne : ap - an ≠ 0)
    (eJp : Jp = an * (exp ((ap - an) * x) - 1) / (ap - an)) :
    deriv (fun x ↦ an * (exp ((ap - an) * x) - 1) / (ap - an)) x = an * (1 - Jp) + ap * Jp := by
  subst eJp
  have hder : HasDerivAt (fun x ↦ an * (exp ((ap - an) * x) - 1) / (ap - an)) _ x :=
    ((((hasDerivAt_id' _).const_mul (ap - an)).exp.sub_const 1).const_mul an).div_const (ap - an)
  rw [hder.deriv]
  field_simp
  ring

end AvalancheVoltageAndCarrierMultiplicationIn
